import Mathlib

/-!
# Thermionic current and Arrhenius barrier of a contact with Gaussian barrier heights

A metal injects electrons into a two-dimensional semiconductor through many independent parallel patches, with Boltzmann statistics and no tunnelling. The barrier height x of a patch is Gaussian, with mean m0 and standard deviation w, both independent of temperature T. Let t = kT be the thermal energy (k is the Boltzmann constant), b = 1/(kT) its inverse, and b0 the value of b at a reference temperature.

The saturation current is J = A·T^(3/2)·Z, where A is constant and Z is the Gaussian average of exp(−b·x). This average gives ln Z = −b·m0 + b²w²/2, so ln J equals (3/2)·ln t − m0/t + w²/(2t²) up to an additive constant. The Arrhenius barrier, the negative slope of ln(J/T^(3/2)) against b, is Φ_A = m0 − b·w² = m0 − w²/t. The theorems are algebra and calculus steps with these expressions, with all variables taken positive.
-/

open Real

namespace ThermionicCurrentAndArrheniusBarrierOf

/-- The exponent of the Gaussian barrier density times the Boltzmann factor exp(−b·x) equals the exponent of a Gaussian of the same width w centred at m0 − b·w², plus the term −b·m0 + b²w²/2, which does not depend on x. -/
theorem weighted_gaussian_exponent_complete_square (x b w m0 : ℝ) (hx : 0 < x) (hb : 0 < b) (hw : 0 < w) (hm0 : 0 < m0) :
    (-(x - m0) ^ 2) / (2 * w ^ 2) - b * x = (-(x - m0 + b * w ^ 2) ^ 2) / (2 * w ^ 2) - b * m0 + b ^ 2 * w ^ 2 / 2 := by
  field_simp
  ring

/-- The thermal energy t times the derivative of the expression for ln J with respect to t, at fixed m0 and w, equals 3/2 + Φ_A/t, where Φ_A = m0 − w²/t is the Arrhenius barrier. -/
theorem log_current_temperature_derivative (w m0 t : ℝ) (hw : 0 < w) (hm0 : 0 < m0) (ht : 0 < t) :
    t * deriv (fun t ↦ 3 / 2 * log t - m0 / t + w ^ 2 / (2 * t ^ 2)) t = 3 / 2 + (m0 - w ^ 2 / t) / t := by
  have hder : HasDerivAt (fun t ↦ 3 / 2 * log t - m0 / t + w ^ 2 / (2 * t ^ 2)) _ t :=
    ((((hasDerivAt_id' _).log (by positivity)).const_mul (3 / 2)).fun_sub ((hasDerivAt_const _ m0).fun_div (hasDerivAt_id' _) (by positivity))).fun_add ((hasDerivAt_const _ (w ^ 2)).fun_div (((hasDerivAt_id' _).fun_pow 2).const_mul 2) (by positivity))
  rw [hder.deriv]
  field_simp
  ring

/-- The change of ln Z = −b·m0 + b²w²/2 from b0 to b equals a linear term, whose slope is minus the Arrhenius barrier m0 − b0·w² at b0, plus the quadratic term w²(b − b0)²/2. -/
theorem arrhenius_plot_eq_tangent_plus_quadratic (b b0 w m0 : ℝ) (hb : 0 < b) (hb0 : 0 < b0) (hw : 0 < w) (hm0 : 0 < m0) :
    (-(b - b0)) * m0 + (b ^ 2 - b0 ^ 2) * w ^ 2 / 2 = (-(m0 - b0 * w ^ 2)) * (b - b0) + w ^ 2 * (b - b0) ^ 2 / 2 := by
  ring

end ThermionicCurrentAndArrheniusBarrierOf
